import Mathlib

/-!
# Total capacitance and stage number of an ideal charge pump

A charge pump raises a supply voltage VDD to a constant output voltage Vout and delivers the mean current Iout. Each stage has one capacitor, driven between 0 and VDD by a clock of frequency f, with neighbouring stages in antiphase. The switches are ideal, there are no parasitic capacitances, and the pump is in its periodic steady state.

c1, c2 and c3 are the capacitances of a pump with three stages. n is the number of stages, treated as a real number, and x = Vout/VDD − 1. For equal capacitors and n > x, the total pump capacitance in units of Iout/(f·VDD) is n²/(n − x), called the scaled total capacitance here. d is the relative excess of the stage number over 2x, so that n = 2x(1 + d).
-/

open Real

namespace TotalCapacitanceAndStageNumberOf

/-- For three capacitors, the sum of the capacitances times the sum of their reciprocals equals 9 plus, for each pair, the squared difference of the two capacitances divided by their product. -/
theorem sum_capacitances_mul_sum_reciprocals_three_stages (c1 c2 c3 : ℝ) (hc1 : 0 < c1) (hc2 : 0 < c2) (hc3 : 0 < c3) :
    (c1 + c2 + c3) * (1 / c1 + 1 / c2 + 1 / c3) = 9 + (c1 - c2) ^ 2 / (c1 * c2) + (c1 - c3) ^ 2 / (c1 * c3) + (c2 - c3) ^ 2 / (c2 * c3) := by
  field_simp
  ring

/-- The derivative of the scaled total capacitance n²/(n − x) with respect to the stage number n is n(n − 2x)/(n − x)². -/
theorem deriv_scaled_total_capacitance_wrt_stage_number (n x : ℝ) (hn : 0 < n) (hx : 0 < x) (hne : n - x ≠ 0) (hne1 : (n - x) ^ 2 ≠ 0) :
    deriv (fun n ↦ n ^ 2 / (n - x)) n = n * (n - 2 * x) / (n - x) ^ 2 := by
  have hder : HasDerivAt (fun n ↦ n ^ 2 / (n - x)) _ n :=
    ((hasDerivAt_id' _).fun_pow 2).fun_div ((hasDerivAt_id' _).sub_const x) hne
  rw [hder.deriv]
  ring

/-- The scaled total capacitance at n stages minus 4x equals (n − 2x)²/(n − x). -/
theorem scaled_total_capacitance_sub_four_x (n x : ℝ) (hn : 0 < n) (hx : 0 < x) (hne : n - x ≠ 0) :
    n ^ 2 / (n - x) - 4 * x = (n - 2 * x) ^ 2 / (n - x) := by
  field_simp
  ring

/-- When the scaled total capacitances at n + 1 and n stages are cross-multiplied by their denominators, the first minus the second is n(n + 1) − (2n + 1)x. -/
theorem cross_multiplied_difference_for_extra_stage (n x : ℝ) (hn : 0 < n) (hx : 0 < x) :
    (n + 1) ^ 2 * (n - x) - n ^ 2 * (n + 1 - x) = n * (n + 1) - (2 * n + 1) * x := by
  ring

/-- With 2x(1 + d) stages, where d > 0, the scaled total capacitance divided by 4x, its value at 2x stages, is 1 + d²/(1 + 2d). -/
theorem total_capacitance_ratio_for_excess_stages (x d : ℝ) (hx : 0 < x) (hd : 0 < d) (hne : 2 * x * (1 + d) - x ≠ 0) :
    (2 * x * (1 + d)) ^ 2 / (2 * x * (1 + d) - x) / (4 * x) = 1 + d ^ 2 / (1 + 2 * d) := by
  grind

end TotalCapacitanceAndStageNumberOf
